import Mathlib

/-!
# Constraint counting in fluorinated carbon networks

In a covalent network, x1, x2, x3 and x4 are the fractions of atoms with one, two, three and four neighbours. An atom with r neighbours contributes r/2 stretching constraints and, for r ≥ 2 with bonds not all collinear, 2r − 3 bending constraints; a terminal atom (r = 1) has no bending constraint.

In a film of carbon and fluorine, each fluorine atom has one bond, to carbon. A fraction s of the carbon atoms has three neighbours, the rest four, and each three-neighbour carbon atom shares one double bond with another such atom. The network is isostatic when it has three constraints per atom. This happens at the fluorine fraction (8 − 5s)/(13 − 5s) if all bonds twist freely, and at (8 − 4s)/(13 − 4s) if each double bond resists twist, which adds one constraint per double bond.
-/

open Real

namespace ConstraintCountingInFluorinatedCarbonNetworks

/-- The stretching and bending constraints of atoms with one to four neighbours add up to 5/2 times the sum of the fractions weighted by neighbour number, minus three times the sum of the fractions, plus the fraction of terminal atoms. -/
theorem stretching_and_bending_constraint_count (x1 x2 x3 x4 : ℝ) (hx1 : 0 < x1) (hx2 : 0 < x2) (hx3 : 0 < x3) (hx4 : 0 < x4) :
    x1 / 2 + x2 * (1 + 1) + x3 * (3 / 2 + 3) + x4 * (2 + 5) = 5 / 2 * (x1 + 2 * x2 + 3 * x3 + 4 * x4) - 3 * (x1 + x2 + x3 + x4) + x1 := by
  ring

/-- The isostatic fluorine fraction with twist-resisting double bonds minus the one with free twist equals 5s/((13 − 4s)(13 − 5s)), for positive s and nonzero denominators. -/
theorem isostatic_fluorine_fraction_shift (s : ℝ) (hs : 0 < s) (hne : 13 - 4 * s ≠ 0) (hne1 : 13 - 5 * s ≠ 0)
    (hne2 : (13 - 4 * s) * (13 - 5 * s) ≠ 0) :
    (8 - 4 * s) / (13 - 4 * s) - (8 - 5 * s) / (13 - 5 * s) = 5 * s / ((13 - 4 * s) * (13 - 5 * s)) := by
  grind

end ConstraintCountingInFluorinatedCarbonNetworks
